import Mathlib

/-!
# Interstitial diffusion from an implanted line to a surface

A semiconductor fills the half-space z > 0, where z is the depth below its surface. A straight line parallel to the surface, at depth d, releases excess self-interstitials at time zero, M of them per unit length. They diffuse with the constant and uniform diffusivity D and are not lost in the bulk. The surface is a perfect sink, represented by an image line of strength −M at z = −d. The lateral distance from the line is y, and t is the time since the release. The excess concentration is the interstitial concentration above its equilibrium value, and the complete exposure is its integral over all times after the release.
-/

open Real

namespace InterstitialDiffusionFromAnImplantedLine

/-- The excess concentration given by the Gaussians of the line and its image is zero at the surface z = 0. -/
theorem excess_concentration_zero_at_surface (y d D M t : ℝ) (hy : 0 < y) (hd : 0 < d) (hD : 0 < D) (hM : 0 < M) (ht : 0 < t) :
    M / (4 * π * D * t) * (exp ((-(y ^ 2 + (0 - d) ^ 2)) / (4 * D * t)) - exp ((-(y ^ 2 + (0 + d) ^ 2)) / (4 * D * t))) = 0 := by
  ring

/-- The diffusivity times the depth derivative of the complete exposure M/(4πD) · ln[(y² + (z + d)²)/(y² + (z − d)²)], taken at the surface, equals M d/(π(y² + d²)). This is the total number of excess interstitials that enter the surface per unit area at lateral distance y. -/
theorem surface_capture_from_exposure_gradient (y d D M : ℝ) (hy : 0 < y) (hd : 0 < d) (hD : 0 < D) (hM : 0 < M)
    (hne : y ^ 2 + (0 - d) ^ 2 ≠ 0) :
    D * deriv (fun z ↦ M / (4 * π * D) * log ((y ^ 2 + (z + d) ^ 2) / (y ^ 2 + (z - d) ^ 2))) 0 = M * d / (π * (y ^ 2 + d ^ 2)) := by
  have hder : HasDerivAt (fun z ↦ M / (4 * π * D) * log ((y ^ 2 + (z + d) ^ 2) / (y ^ 2 + (z - d) ^ 2))) _ 0 :=
    ((((((hasDerivAt_id' _).add_const d).fun_pow 2).const_add (y ^ 2)).fun_div ((((hasDerivAt_id' _).sub_const d).fun_pow 2).const_add (y ^ 2)) (by positivity)).log (by positivity)).const_mul (M / (4 * π * D))
  rw [hder.deriv]
  field_simp
  ring

end InterstitialDiffusionFromAnImplantedLine
